import Mathlib

/-!
# Ions near a dielectric surface: screened image reflection and bulk chemical potential

A dilute 1:1 salt of point ions is dissolved in a solvent of relative permittivity ea filling z > 0. An ion-free dielectric of relative permittivity eb fills z < 0. The interface is uncharged, and screening is linearised (Debye–Hückel), with inverse Debye length κ.

For an ion at depth hh, the potential's Fourier component with wavenumber k along the surface is proportional to exp(−p(hh−z)) + rr·exp(−p(z+hh)) for 0 ≤ z < hh. Here p = √(k²+κ²) and rr is the reflection coefficient. For z < 0 the component is its surface value times exp(kz).

With cc the bulk number density of each ion species and ll the Bjerrum length, define y = κ·ll/2 = √(2π·ll³·cc). At fixed temperature, an ion's bulk chemical potential divided by the thermal energy is ln cc − y plus a constant.
-/

open Real

namespace IonsNearADielectricSurfaceScreened

/-- With reflection coefficient (ea·p − eb·k)/(ea·p + eb·k), ea times the z-derivative of the solvent-side Fourier component of the potential at z = 0 equals eb·k times its value there. This is the condition for continuity of the normal displacement field at the interface. -/
theorem reflection_coefficient_satisfies_displacement_continuity (k p hh ea eb : ℝ) (hk : 0 < k) (hp : 0 < p) (hhh : 0 < hh) (hea : 0 < ea) (heb : 0 < eb) :
    ea * deriv (fun z ↦ exp ((-p) * (hh - z)) + (ea * p - eb * k) / (ea * p + eb * k) * exp ((-p) * (z + hh))) 0 = eb * k * (exp ((-p) * (hh - 0)) + (ea * p - eb * k) / (ea * p + eb * k) * exp ((-p) * (0 + hh))) := by
  have hder : HasDerivAt (fun z ↦ exp ((-p) * (hh - z)) + (ea * p - eb * k) / (ea * p + eb * k) * exp ((-p) * (z + hh))) _ 0 :=
    (((hasDerivAt_id' _).const_sub hh).const_mul (-p)).exp.fun_add ((((hasDerivAt_id' _).add_const hh).const_mul (-p)).exp.const_mul ((ea * p - eb * k) / (ea * p + eb * k)))
  rw [hder.deriv]
  field_simp
  ring

/-- The reflection coefficient rr = (ea·p − eb·k)/(ea·p + eb·k) falls short of 1 by 2·eb·k/(ea·p + eb·k). -/
theorem reflection_coefficient_deviation_from_one (k p ea eb rr : ℝ) (hk : 0 < k) (hp : 0 < p) (hea : 0 < ea) (heb : 0 < eb)
    (err : rr = (ea * p - eb * k) / (ea * p + eb * k)) :
    1 - rr = 2 * eb * k / (ea * p + eb * k) := by
  subst err
  field_simp
  ring

/-- At fixed Bjerrum length, cc times the derivative with respect to cc of ln cc − y, the concentration-dependent part of the bulk chemical potential in units of the thermal energy, equals 1 − y/2, where y = √(2π·ll³·cc). -/
theorem bulk_chemical_potential_concentration_derivative (cc ll : ℝ) (hcc : 0 < cc) (hll : 0 < ll) :
    cc * deriv (fun cc ↦ log cc - √(2 * π * ll ^ 3 * cc)) cc = 1 - √(2 * π * ll ^ 3 * cc) / 2 := by
  have hder : HasDerivAt (fun cc ↦ log cc - √(2 * π * ll ^ 3 * cc)) _ cc :=
    ((hasDerivAt_id' _).log (by positivity)).fun_sub (((hasDerivAt_id' _).const_mul (2 * π * ll ^ 3)).sqrt (by positivity))
  rw [hder.deriv]
  grind

end IonsNearADielectricSurfaceScreened
